import Mathlib

/-!
# Phase-error tolerance of fringe orders in two-wavelength interferometry

A silicon mesa of height z is measured in vacuum at normal incidence with wavelengths p and q (physically p < q). Top and floor are assumed to reflect with equal phase. The step phases are ψ₁ = 4πz/p + u − 2πm and ψ₂ = 4πz/q + v − 2πm₂, where u and v are phase errors and m, m₂ are fringe orders (m is any real number in the theorems). The two-order model takes m₂ = m.

The synthetic wavelength is L = pq/(q − p), so L/p = q/(q − p). The phase difference Ψ = (ψ₁ − ψ₂) mod 2π equals 4πz/p − 4πz/q + u − v provided this lies in [0, 2π), meaning it does not wrap. Rounding X = ((L/p)Ψ − ψ₁)/(2π) estimates m. The critical phase error is δc = π(q − p)/(p + q), and Δ = pq/(p + q) is a height increment.
-/

open Real

namespace PhaseErrorToleranceOfFringeOrders

/-- When both wavelengths have the same order m, the combination (pψ₁ − qψ₂)/(2π(q − p)) equals m plus the error term (pu − qv)/(2π(q − p)), whatever the height. -/
theorem weighted_phase_difference_eliminates_height (p q z u v m : ℝ) (hp : 0 < p) (hq : 0 < q) (hz : 0 < z) (hne : 2 * π * (q - p) ≠ 0) :
    (p * (4 * π * z / p + u - 2 * π * m) - q * (4 * π * z / q + v - 2 * π * m)) / (2 * π * (q - p)) = m + (p * u - q * v) / (2 * π * (q - p)) := by
  grind

/-- The phase advance 4πΔ/p from raising the mesa by Δ equals 2π + 2δc. -/
theorem phase_advance_at_first_wavelength (p q : ℝ) (hp : 0 < p) (hq : 0 < q) :
    4 * π * (p * q / (p + q)) / p = 2 * π + 2 * π * (q - p) / (p + q) := by
  field_simp
  ring

/-- The phase advance 4πΔ/q from raising the mesa by Δ equals 2π − 2δc. -/
theorem phase_advance_at_second_wavelength (p q : ℝ) (hp : 0 < p) (hq : 0 < q) :
    4 * π * (p * q / (p + q)) / q = 2 * π - 2 * π * (q - p) / (p + q) := by
  field_simp
  ring

/-- With Ψ taken as 4πz/p − 4πz/q + u − v, the unrounded order estimate has the error X − m = ((L/p − 1)u − (L/p)v)/(2π). -/
theorem order_estimate_error_without_wrapping (p q z u v m : ℝ) (hp : 0 < p) (hq : 0 < q) (hz : 0 < z) (hne : q - p ≠ 0) :
    (q / (q - p) * (4 * π * z / p - 4 * π * z / q + u - v) - (4 * π * z / p + u - 2 * π * m)) / (2 * π) - m = ((q / (q - p) - 1) * u - q / (q - p) * v) / (2 * π) := by
  field_simp
  ring

/-- The error term ((L/p − 1)u − (L/p)v)/(2π) of the estimate X equals the error term (pu − qv)/(2π(q − p)) of the two-order model. -/
theorem general_error_term_eq_two_order_error_term (p q u v : ℝ) (hp : 0 < p) (hq : 0 < q) (hne : q - p ≠ 0) (hne1 : 2 * π * (q - p) ≠ 0) :
    ((q / (q - p) - 1) * u - q / (q - p) * v) / (2 * π) = (p * u - q * v) / (2 * π * (q - p)) := by
  field_simp
  ring

/-- The phase-error bound πp/(2L − p), written with the synthetic wavelength, equals the critical phase error δc. -/
theorem critical_phase_error_from_synthetic_wavelength (p q : ℝ) (hp : 0 < p) (hq : 0 < q) (hne : 2 * p * q / (q - p) - p ≠ 0)
    (hne1 : q - p ≠ 0) :
    π * p / (2 * p * q / (q - p) - p) = π * (q - p) / (p + q) := by
  grind

/-- At the critical phase error, the height margin δc·L/(2π) equals Δ/2. -/
theorem height_margin_at_critical_error_eq_half_increment (p q : ℝ) (hp : 0 < p) (hq : 0 < q) (hne : q - p ≠ 0) :
    π * (q - p) / (p + q) * (p * q / (q - p)) / (2 * π) = p * q / (2 * (p + q)) := by
  field_simp

end PhaseErrorToleranceOfFringeOrders
